import Mathlib

/-!
# Interface-state conductance at a silicon–dielectric interface: Fermi occupancy, peak condition and terminal admittance

States at the interface between n-type silicon and a lossless dielectric exchange electrons with the conduction band under a small signal of angular frequency om. Holes and series resistance are neglected. Fu is the equilibrium occupancy at energy E, and u = (E−E_F)/kT, with Fermi level E_F. For slowly varying state density and capture coefficient, the states' parallel conductance Gq divided by om is proportional to g(x) = ln(1+x²)/(2x), where x = om·τ and τ is an empty state's mean capture time. With z = 1+x², dg/dx = (2−2/z−ln z)/(2x²).

The dielectric capacitance Cx is in series with the admittance Gq + i·om·Cq, where Cq is the space-charge plus interface-state capacitance. Cts is the terminal capacitance, Pts the terminal conductance divided by om, and Dl abbreviates (Cx+Cq)² + (Gq/om)². Conductances and capacitances are per unit area.
-/

open Real

namespace InterfaceStateConductanceAtASilicon

/-- For the Fermi occupancy Fu = 1/(1 + exp u), the ratio of the probabilities that a state is empty and that it is filled is exp u. -/
theorem fermi_empty_to_filled_ratio (u Fu : ℝ) (eFu : Fu = 1 / (1 + exp u)) :
    (1 - Fu) / Fu = exp u := by
  subst eFu
  field_simp
  ring

/-- The derivative of the Fermi occupancy with respect to the reduced energy u is −Fu(1 − Fu). -/
theorem fermi_occupancy_derivative (u Fu : ℝ) (eFu : Fu = 1 / (1 + exp u)) :
    deriv (fun u ↦ 1 / (1 + exp u)) u = (-Fu) * (1 - Fu) := by
  subst eFu
  have hder : HasDerivAt (fun u ↦ 1 / (1 + exp u)) _ u :=
    (hasDerivAt_const _ 1).fun_div ((hasDerivAt_id' _).exp.const_add 1) (by positivity)
  rw [hder.deriv]
  field_simp
  ring

/-- For z > 0, the function 2 − 2/z − ln z, which is the numerator of the slope dg/dx of the conductance curve, has the derivative (2 − z)/z² with respect to z. -/
theorem derivative_of_peak_condition_function (z : ℝ) (hz : 0 < z) :
    deriv (fun z ↦ 2 - 2 / z - log z) z = (2 - z) / z ^ 2 := by
  have hder : HasDerivAt (fun z ↦ 2 - 2 / z - log z) _ z :=
    (((hasDerivAt_const _ 2).fun_div (hasDerivAt_id' _) (by positivity)).const_sub 2).fun_sub ((hasDerivAt_id' _).log (by positivity))
  rw [hder.deriv]
  field_simp
  ring

/-- Let the terminal values be Pts = Cx²(Gq/om)/Dl and Cts = Cx − Cx²(Cx + Cq)/Dl, with om, Cx, Gq and Cq positive. Then the interface-state conductance divided by the angular frequency, Gq/om, equals Cx²·Pts/(Pts² + (Cx − Cts)²), provided this denominator is nonzero. -/
theorem parallel_conductance_from_terminal_admittance (om Cx Gq Cq Dl Cts Pts : ℝ) (hom : 0 < om) (hCx : 0 < Cx) (hGq : 0 < Gq) (hCq : 0 < Cq)
    (hne : Pts ^ 2 + (Cx - Cts) ^ 2 ≠ 0) (eDl : Dl = (Cx + Cq) ^ 2 + (Gq / om) ^ 2)
    (eCts : Cts = Cx - Cx ^ 2 * (Cx + Cq) / Dl) (ePts : Pts = Cx ^ 2 * (Gq / om) / Dl) :
    Cx ^ 2 * Pts / (Pts ^ 2 + (Cx - Cts) ^ 2) = Gq / om := by
  subst ePts eCts eDl
  field_simp
  ring

end InterfaceStateConductanceAtASilicon
